import Mathlib

/-!
# Steady electromigration stress in a copper interconnect tree: two algebraic steps

A current-carrying copper tree has ends that block atoms and uniform material properties. In the first theorem, sg is the hydrostatic stress (positive in tension), p is the electric potential, and b = eZ*/Ω (elementary charge times effective charge number over atomic volume). The steady state is assumed to minimise elastic plus electron-wind energy at fixed atom number. The stress-dependent part of this energy density, times the modulus, is sg²/2 + b·p·sg.

In a T-junction, current enters through branch 1 and leaves through branch 2. These have lengths l1 and l2, equal cross-sections and potential gradient magnitude g. A load branch of length L₃, with r times their cross-section, carries no average current. The steady stress at terminal 2, taken as given here, exceeds the initial stress by b·g times the effective length l2 + (l1² − l2²)/(2(l1 + l2 + r·L₃)).
-/

open Real

namespace SteadyElectromigrationStressInACopper

/-- For positive b, p and sg, the sum of the elastic term sg²/2 and the electron-wind term b·p·sg equals (sg + b·p)²/2 minus the stress-independent term b²p²/2. -/
theorem elastic_plus_wind_energy_completed_square (b p sg : ℝ) (hb : 0 < b) (hp : 0 < p) (hsg : 0 < sg) :
    sg ^ 2 / 2 + b * p * sg = (sg + b * p) ^ 2 / 2 - b ^ 2 * p ^ 2 / 2 := by
  ring

/-- For positive l1, l2 and r, with the load branch length set to zero, the effective length in the stress at terminal 2 equals (l1 + l2)/2, half the combined length of branches 1 and 2. -/
theorem effective_length_at_zero_load_length_is_half_line_length (l1 l2 r : ℝ) (hl1 : 0 < l1) (hl2 : 0 < l2) (hr : 0 < r)
    (hne : 2 * (l1 + l2 + r * 0) ≠ 0) :
    l2 + (l1 ^ 2 - l2 ^ 2) / (2 * (l1 + l2 + r * 0)) = (l1 + l2) / 2 := by
  field_simp
  ring

end SteadyElectromigrationStressInACopper
